import Mathlib

/-!
# Two algebraic steps in the truncated off-centre expansion of a 1s orbital

A normalized 1s orbital proportional to exp(−ζs), with s the distance from its nucleus, is expanded in Legendre polynomials about a centre at distance R. Radial functions are unrestricted, and angular momenta l > L are omitted.

In the first theorem, v is l + 1/2 and Q1 is v² − 1. On the sphere through the nucleus, the cusp term −ζs has the Legendre coefficient ζR/Q1. These coefficients are summed using T₁(x) = x/(x² − 1/4).

In the second theorem, v is instead L + 1, and z is ζR. For L ≥ 3, the omitted norm has the upper bound z⁵v/[(v² − 1/4)(v² − 9/4)(v² − 25/4)]; its lower bound is this times 1 − 5z²/(2(v² − 49/4)). The coefficient formula and the bounds are background and are not proved here.
-/

open Real

namespace TwoAlgebraicStepsInTheTruncated

/-- For v = l + 1/2 > 0 and nonzero denominators, T₁(l) − T₁(l + 1) equals 1/Q1, where Q1 = v² − 1. -/
theorem inverse_q1_eq_telescoping_difference (v Q1 : ℝ) (hv : 0 < v) (hne : (v - 1 / 2) ^ 2 - 1 / 4 ≠ 0)
    (hne1 : (v + 1 / 2) ^ 2 - 1 / 4 ≠ 0) (hne2 : Q1 ≠ 0) (eQ1 : Q1 = v ^ 2 - 1) :
    (v - 1 / 2) / ((v - 1 / 2) ^ 2 - 1 / 4) - (v + 1 / 2) / ((v + 1 / 2) ^ 2 - 1 / 4) = 1 / Q1 := by
  subst eQ1
  grind

/-- For positive z = ζR and v = L + 1 with v² ≠ 49/4, the factor 1 − 5z²/(2(v² − 49/4)) in the lower bound on the omitted norm equals the single fraction (v² − (5z²/2 + 49/4))/(v² − 49/4). -/
theorem deficit_lower_bound_factor_as_single_fraction (z v : ℝ) (hz : 0 < z) (hv : 0 < v) (hne : 2 * (v ^ 2 - 49 / 4) ≠ 0)
    (hne1 : v ^ 2 - 49 / 4 ≠ 0) :
    1 - 5 * z ^ 2 / (2 * (v ^ 2 - 49 / 4)) = (v ^ 2 - (5 * z ^ 2 / 2 + 49 / 4)) / (v ^ 2 - 49 / 4) := by
  grind

end TwoAlgebraicStepsInTheTruncated
